import Mathlib

/-!
# Zero mode of a Kekulé vortex in graphene: radial profile and radial equations in a magnetic field

Graphene is modelled by spinless Dirac electrons of velocity v. A Kekulé vortex of winding one couples the valleys with an assumed amplitude |Δ| = Δ₀r/√(r² + Rs²), where r is the distance from the centre and Rs the core radius. The decay length is xs = ħv/Δ₀. Both kr and kap denote κ = |Δ|/ħv at r. A perpendicular field B enters through bb = eB/2ħ, with electron charge −e.

The zero mode lives on sublattice A, with radial amplitudes f and h in valleys + and −, whose values at r are fa and ha. The radial equations, taken as premises, are f′ = bb·r·f − κh and h′ = −bb·r·h − κf, where primes denote d/dr. At zero field the mode has f = h = exp(−(√(r² + Rs²) − Rs)/xs), whose value at r is f0.
-/

open Real

namespace ZeroModeOfAKekulVortex

/-- For r > 0, the profile f₀ = exp(−(√(r² + Rs²) − Rs)/xs) satisfies the zero-field radial equation f₀′ = −κf₀, with κ = r/(xs·√(r² + Rs²)). -/
theorem zero_field_profile_deriv_eq_neg_kappa_mul_profile (r xs Rs f0 kr : ℝ) (hr : 0 < r) (hxs : 0 < xs) (hRs : 0 < Rs)
    (ef0 : f0 = exp ((-(√(r ^ 2 + Rs ^ 2) - Rs)) / xs))
    (ekr : kr = r / (xs * √(r ^ 2 + Rs ^ 2))) :
    deriv (fun r ↦ exp ((-(√(r ^ 2 + Rs ^ 2) - Rs)) / xs)) r = (-kr) * f0 := by
  subst ekr ef0
  have hder : HasDerivAt (fun r ↦ exp ((-(√(r ^ 2 + Rs ^ 2) - Rs)) / xs)) _ r :=
    ((((((hasDerivAt_id' _).fun_pow 2).add_const (Rs ^ 2)).sqrt (by positivity)).sub_const Rs).fun_neg.div_const xs).exp
  rw [hder.deriv]
  ring

/-- The right-hand sides of the radial equations for f′ and h′ add up to −κσ − bb·r·η, where σ = f + h and η = h − f. -/
theorem radial_rhs_sum_in_sum_and_difference_amplitudes (fa ha r bb kap : ℝ) (hr : 0 < r) (hbb : 0 < bb) (hkap : 0 < kap) :
    bb * r * fa - kap * ha + ((-bb) * r * ha - kap * fa) = (-kap) * (fa + ha) - bb * r * (ha - fa) := by
  ring

/-- The right-hand side of the radial equation for h′ minus that for f′ equals κη − bb·r·σ, where σ = f + h and η = h − f. -/
theorem radial_rhs_difference_in_sum_and_difference_amplitudes (fa ha r bb kap : ℝ) (hr : 0 < r) (hbb : 0 < bb) (hkap : 0 < kap) :
    (-bb) * r * ha - kap * fa - (bb * r * fa - kap * ha) = kap * (ha - fa) - bb * r * (fa + ha) := by
  ring

end ZeroModeOfAKekulVortex
